import Mathlib

/-!
# Dirac s states outside a point nucleus and a charged sphere

An s electron in a hydrogen-like ion is compared for a point nucleus and a uniformly charged sphere, in units ħ = c = electron mass = 1.

At a radius r outside the sphere, ga and fa are the large and small radial functions (each r times its radial wave-function component) and ea is the energy for the point nucleus; gc, fc and ec are the same for the sphere. The shared potential energy is vv. The r-derivatives are those given by the radial Dirac equations.

For matching at the sphere's radius R, the energy and rest energy are dropped beside the potential. Here b = Zα, gb = √(1 − b²), and wr is the small-to-large ratio at R. The large function outside is proportional to r^gb − qb·R^(2gb)·r^(−gb). The matching theorem assumes wr > 0, whereas the sphere's ratio is negative for small b.
-/

open Real

namespace DiracSStatesOutsideAPoint

/-- With the r-derivatives of the radial functions taken from the Dirac equations, the r-derivative of ga·fc − fa·gc equals −(ec − ea)·(ga·gc + fa·fc). -/
theorem dirac_cross_difference_slope_eq_neg_energy_diff_mul_overlap_density (r ga fa gc fc ea ec vv : ℝ) (hr : 0 < r) :
    (ga / r + (ea + 1 - vv) * fa) * fc + ga * ((-fc) / r - (ec - 1 - vv) * gc) - ((-fa) / r - (ea - 1 - vv) * ga) * gc - fa * (gc / r + (ec + 1 - vv) * fc) = (-(ec - ea)) * (ga * gc + fa * fc) := by
  ring

/-- If qb = (b·wr + 1 − gb)/(b·wr + 1 + gb), the small-to-large ratio of the exterior solution at the sphere's surface equals the given positive value wr. -/
theorem exterior_component_ratio_eq_surface_ratio (b wr gb qb : ℝ) (hb : 0 < b) (hwr : 0 < wr) (hne : b * wr + 1 + gb ≠ 0)
    (hne1 : 1 - qb ≠ 0) (egb : gb = √(1 - b ^ 2))
    (eqb : qb = (b * wr + 1 - gb) / (b * wr + 1 + gb)) :
    ((-(1 - gb)) / b + (1 + gb) / b * qb) / (1 - qb) = wr := by
  subst eqb egb
  grind

end DiracSStatesOutsideAPoint
